import Mathlib

/-!
# Shear in a die-attach joint held flat, and the error of using the full length for the half length

An adhesive carrying only shear joins a die (1) to a substrate (2). All are linear elastic, held flat without friction, and stress-free before a uniform temperature change. The shear traction τ on the die and its tensile force per width N obey N′ = −τ and Ks·τ′ = de − Ss·N (′ = d/dx).

Here x is measured from the die's centre, and l is its half length, with free ends at ±l. B1 and B2 are Young's modulus times thickness, Ss = 1/B1 + 1/B2, Ks is adhesive thickness over shear modulus, and q = √(Ss/Ks). The free thermal strain of the substrate minus the die's is de, taken positive. The correct shear and force are tau and Nf; tauw and Nw belong to a wrong solution that puts the free end at 2l.
-/

open Real

namespace ShearInADieAttachJoint

/-- The wrong shear τ = de·sinh(qx)/(Ks·q·cosh(2ql)) meets the zero-force condition Ks·τ′ = de at x = 2l, a point outside the joint. -/
theorem wrong_shear_meets_free_end_condition_at_full_length (q l de B1 B2 : ℝ) (hq : 0 < q) (hl : 0 < l) (hde : 0 < de) (hB1 : 0 < B1) (hB2 : 0 < B2) :
    (1 / B1 + 1 / B2) / q ^ 2 * deriv (fun x ↦ de * sinh (q * x) / ((1 / B1 + 1 / B2) / q ^ 2 * q * cosh (2 * q * l))) (2 * l) = de := by
  have hder : HasDerivAt (fun x ↦ de * sinh (q * x) / ((1 / B1 + 1 / B2) / q ^ 2 * q * cosh (2 * q * l))) _ (2 * l) :=
    (((hasDerivAt_id' _).const_mul q).sinh.const_mul de).div_const ((1 / B1 + 1 / B2) / q ^ 2 * q * cosh (2 * q * l))
  rw [hder.deriv]
  field_simp

/-- For x > 0, inserting the wrong shear into N = (de − Ks·τ′)/Ss gives the force Nw = (de/Ss)·(1 − cosh(qx)/cosh(2ql)). -/
theorem axial_force_from_wrong_shear (x q l de B1 B2 Ss Ks Nw : ℝ) (hx : 0 < x) (hq : 0 < q) (hl : 0 < l) (hde : 0 < de)
    (hB1 : 0 < B1) (hB2 : 0 < B2) (eSs : Ss = 1 / B1 + 1 / B2) (eKs : Ks = Ss / q ^ 2)
    (eNw : Nw = de / Ss * (1 - cosh (q * x) / cosh (2 * q * l))) :
    (de - Ks * deriv (fun x ↦ de * sinh (q * x) / ((1 / B1 + 1 / B2) / q ^ 2 * q * cosh (2 * q * l))) x) / Ss = Nw := by
  subst eNw eKs eSs
  have hder : HasDerivAt (fun x ↦ de * sinh (q * x) / ((1 / B1 + 1 / B2) / q ^ 2 * q * cosh (2 * q * l))) _ x :=
    (((hasDerivAt_id' _).const_mul q).sinh.const_mul de).div_const ((1 / B1 + 1 / B2) / q ^ 2 * q * cosh (2 * q * l))
  rw [hder.deriv]
  field_simp

/-- The correct shear τ = de·sinh(qx)/(Ks·q·cosh(ql)) meets the zero-force condition Ks·τ′ = de at the die edge x = l. -/
theorem shear_meets_free_end_condition_at_right_edge (q l de B1 B2 : ℝ) (hq : 0 < q) (hl : 0 < l) (hde : 0 < de) (hB1 : 0 < B1) (hB2 : 0 < B2) :
    (1 / B1 + 1 / B2) / q ^ 2 * deriv (fun x ↦ de * sinh (q * x) / ((1 / B1 + 1 / B2) / q ^ 2 * q * cosh (q * l))) l = de := by
  have hder : HasDerivAt (fun x ↦ de * sinh (q * x) / ((1 / B1 + 1 / B2) / q ^ 2 * q * cosh (q * l))) _ l :=
    (((hasDerivAt_id' _).const_mul q).sinh.const_mul de).div_const ((1 / B1 + 1 / B2) / q ^ 2 * q * cosh (q * l))
  rw [hder.deriv]
  field_simp

/-- The correct shear meets the zero-force condition Ks·τ′ = de at the die edge x = −l. -/
theorem shear_meets_free_end_condition_at_left_edge (q l de B1 B2 : ℝ) (hq : 0 < q) (hl : 0 < l) (hde : 0 < de) (hB1 : 0 < B1) (hB2 : 0 < B2) :
    (1 / B1 + 1 / B2) / q ^ 2 * deriv (fun x ↦ de * sinh (q * x) / ((1 / B1 + 1 / B2) / q ^ 2 * q * cosh (q * l))) (-l) = de := by
  have hder : HasDerivAt (fun x ↦ de * sinh (q * x) / ((1 / B1 + 1 / B2) / q ^ 2 * q * cosh (q * l))) _ (-l) :=
    (((hasDerivAt_id' _).const_mul q).sinh.const_mul de).div_const ((1 / B1 + 1 / B2) / q ^ 2 * q * cosh (q * l))
  rw [hder.deriv]
  simp only [Real.sinh_eq, Real.cosh_eq, Real.tanh_eq_sinh_div_cosh]
  field_simp
  ring

/-- For x > 0, the correct shear and the force Nf = (de/Ss)·(1 − cosh(qx)/cosh(ql)) satisfy the elastic relation Ks·τ′ = de − Ss·Nf. -/
theorem shear_and_force_satisfy_elastic_relation (x q l de B1 B2 Ss Ks Nf : ℝ) (hx : 0 < x) (hq : 0 < q) (hl : 0 < l) (hde : 0 < de)
    (hB1 : 0 < B1) (hB2 : 0 < B2) (eSs : Ss = 1 / B1 + 1 / B2) (eKs : Ks = Ss / q ^ 2)
    (eNf : Nf = de / Ss * (1 - cosh (q * x) / cosh (q * l))) :
    Ks * deriv (fun x ↦ de * sinh (q * x) / ((1 / B1 + 1 / B2) / q ^ 2 * q * cosh (q * l))) x = de - Ss * Nf := by
  subst eNf eKs eSs
  have hder : HasDerivAt (fun x ↦ de * sinh (q * x) / ((1 / B1 + 1 / B2) / q ^ 2 * q * cosh (q * l))) _ x :=
    (((hasDerivAt_id' _).const_mul q).sinh.const_mul de).div_const ((1 / B1 + 1 / B2) / q ^ 2 * q * cosh (q * l))
  rw [hder.deriv]
  field_simp
  ring

/-- For x > 0, the derivative with respect to x of the correct axial force in the die equals minus the correct shear traction. -/
theorem shear_and_force_satisfy_equilibrium (x q l de B1 B2 Ss Ks tau : ℝ) (hx : 0 < x) (hq : 0 < q) (hl : 0 < l) (hde : 0 < de)
    (hB1 : 0 < B1) (hB2 : 0 < B2) (eSs : Ss = 1 / B1 + 1 / B2) (eKs : Ks = Ss / q ^ 2)
    (etau : tau = de * sinh (q * x) / (Ks * q * cosh (q * l))) :
    deriv (fun x ↦ de / (1 / B1 + 1 / B2) * (1 - cosh (q * x) / cosh (q * l))) x = -tau := by
  subst etau eKs eSs
  have hder : HasDerivAt (fun x ↦ de / (1 / B1 + 1 / B2) * (1 - cosh (q * x) / cosh (q * l))) _ x :=
    ((((hasDerivAt_id' _).const_mul q).cosh.div_const (cosh (q * l))).const_sub 1).const_mul (de / (1 / B1 + 1 / B2))
  rw [hder.deriv]
  field_simp

/-- At every x > 0, the ratio of the wrong shear to the correct shear is cosh(ql)/cosh(2ql), independent of x. -/
theorem ratio_of_wrong_to_correct_shear (x q l de B1 B2 Ss Ks tau tauw : ℝ) (hx : 0 < x) (hq : 0 < q) (hl : 0 < l) (hde : 0 < de)
    (hB1 : 0 < B1) (hB2 : 0 < B2) (eSs : Ss = 1 / B1 + 1 / B2) (eKs : Ks = Ss / q ^ 2)
    (etau : tau = de * sinh (q * x) / (Ks * q * cosh (q * l)))
    (etauw : tauw = de * sinh (q * x) / (Ks * q * cosh (2 * q * l))) :
    tauw / tau = cosh (q * l) / cosh (2 * q * l) := by
  subst etauw etau eKs eSs
  field_simp

end ShearInADieAttachJoint
